import Mathlib

/-!
# Share of dissolved oxygen that enters a Czochralski silicon crystal

Oxygen from the crucible wall enters a well-mixed silicon melt and leaves into the crystal or as SiO gas. The crystal has cross-section A, growth speed v and oxygen concentration Cx; r is solid density over melt density. kz and kk are Cx over the melt's interface and bulk concentrations, respectively. In the interface layer, prof is the concentration at distance x from the crystal, Df the diffusion coefficient. Qx = kk·v·A and Qs, times bulk concentration, give the outflows to crystal and gas; fb is the crystal's share.

With oxygen-free feeding, the melt volume V is constant; the bulk concentration Ct at time t has initial value C0 and steady value Cst. The wall supplies Qw·(Ce−Ct), with Qw wall area times transfer coefficient and Ce the equilibrium concentration.

Without feeding, the volume is V−r·v·A·t, the concentration is assumed constant at C0, and P is the wall's supply rate.
-/

open Real

namespace ShareOfDissolvedOxygenThatEnters

/-- For the profile prof = Cx/r + (Cx/kz − Cx/r)·exp(−r·v·x/Df), the oxygen flux towards the crystal by melt flow at speed r·v plus diffusion equals v·Cx at every distance x > 0. This is the rate per area at which the crystal carries oxygen away. -/
theorem layer_profile_carries_flux_taken_by_crystal (kz r v Df x Cx prof : ℝ) (hkz : 0 < kz) (hr : 0 < r) (hv : 0 < v) (hDf : 0 < Df)
    (hx : 0 < x) (hCx : 0 < Cx)
    (eprof : prof = Cx / r + (Cx / kz - Cx / r) * exp ((-r) * v * x / Df)) :
    r * v * prof + Df * deriv (fun x ↦ Cx / r + (Cx / kz - Cx / r) * exp ((-r) * v * x / Df)) x = v * Cx := by
  subst eprof
  have hder : HasDerivAt (fun x ↦ Cx / r + (Cx / kz - Cx / r) * exp ((-r) * v * x / Df)) _ x :=
    ((((hasDerivAt_id' _).const_mul ((-r) * v)).div_const Df).exp.const_mul (Cx / kz - Cx / r)).const_add (Cx / r)
  rw [hder.deriv]
  field_simp
  ring

/-- At constant melt volume, Ct = Cst + (C0 − Cst)·exp(−(Qw + Qs + Qx)·t/V) with Cst = Qw·Ce/(Qw + Qs + Qx) satisfies the oxygen balance V·dCt/dt = Qw·(Ce − Ct) − (Qs + Qx)·Ct. -/
theorem exponential_relaxation_satisfies_fed_melt_balance (Qx Qs Qw V Ce C0 t Cst Ct : ℝ) (hQx : 0 < Qx) (hQs : 0 < Qs) (hQw : 0 < Qw) (hV : 0 < V)
    (hCe : 0 < Ce) (hC0 : 0 < C0) (ht : 0 < t) (eCst : Cst = Qw * Ce / (Qw + Qs + Qx))
    (eCt : Ct = Cst + (C0 - Cst) * exp ((-(Qw + Qs + Qx)) * t / V)) :
    V * deriv (fun t ↦ Qw * Ce / (Qw + Qs + Qx) + (C0 - Qw * Ce / (Qw + Qs + Qx)) * exp ((-(Qw + Qs + Qx)) * t / V)) t = Qw * (Ce - Ct) - (Qs + Qx) * Ct := by
  subst eCt eCst
  have hder : HasDerivAt (fun t ↦ Qw * Ce / (Qw + Qs + Qx) + (C0 - Qw * Ce / (Qw + Qs + Qx)) * exp ((-(Qw + Qs + Qx)) * t / V)) _ t :=
    ((((hasDerivAt_id' _).const_mul (-(Qw + Qs + Qx))).div_const V).exp.const_mul (C0 - Qw * Ce / (Qw + Qs + Qx))).const_add (Qw * Ce / (Qw + Qs + Qx))
  rw [hder.deriv]
  field_simp
  ring

/-- At the steady concentration Cst = Qw·Ce/(Qw + Qs + Qx) of the fed melt, the crystal's uptake Qx·Cst divided by the wall's supply Qw·(Ce − Cst) equals the crystal's share of the outflow, Qx/(Qx + Qs). -/
theorem steady_uptake_over_supply_equals_outflow_share (Qx Qs Qw Ce Cst : ℝ) (hQx : 0 < Qx) (hQs : 0 < Qs) (hQw : 0 < Qw) (hCe : 0 < Ce)
    (hne : Qw * (Ce - Cst) ≠ 0) (eCst : Cst = Qw * Ce / (Qw + Qs + Qx)) :
    Qx * Cst / (Qw * (Ce - Cst)) = Qx / (Qx + Qs) := by
  subst eCst
  grind

/-- In an unfed melt at constant concentration C0, the wall's supply, given by the rate of change of the stored oxygen plus the outflow, is P = (Qs + (kk − r)·v·A)·C0. -/
theorem wall_supply_for_shrinking_melt_at_constant_concentration (r v Qs V C0 t kk A P : ℝ) (hr : 0 < r) (hv : 0 < v) (hQs : 0 < Qs) (hV : 0 < V)
    (hC0 : 0 < C0) (ht : 0 < t) (hkk : 0 < kk) (hA : 0 < A)
    (eP : P = deriv (fun t ↦ C0 * (V - r * v * A * t)) t + (kk * v * A + Qs) * C0) :
    P = (Qs + (kk - r) * v * A) * C0 := by
  subst eP
  have hder : HasDerivAt (fun t ↦ C0 * (V - r * v * A * t)) _ t :=
    (((hasDerivAt_id' _).const_mul (r * v * A)).const_sub V).const_mul C0
  rw [hder.deriv]
  ring

/-- In an unfed melt at constant concentration, the crystal's uptake kk·v·A·C0 divided by the wall's supply P equals fb/(1 − r·fb/kk), where fb = kk·v·A/(kk·v·A + Qs). Both P and 1 − r·fb/kk are assumed nonzero. -/
theorem shrinking_melt_uptake_over_supply_from_outflow_share (r v Qs V C0 t kk A P fb : ℝ) (hr : 0 < r) (hv : 0 < v) (hQs : 0 < Qs) (hV : 0 < V)
    (hC0 : 0 < C0) (ht : 0 < t) (hkk : 0 < kk) (hA : 0 < A) (hne : P ≠ 0)
    (hne1 : 1 - r * fb / kk ≠ 0)
    (eP : P = deriv (fun t ↦ C0 * (V - r * v * A * t)) t + (kk * v * A + Qs) * C0)
    (efb : fb = kk * v * A / (kk * v * A + Qs)) :
    kk * v * A * C0 / P = fb / (1 - r * fb / kk) := by
  subst efb eP
  have hder : HasDerivAt (fun t ↦ C0 * (V - r * v * A * t)) _ t :=
    (((hasDerivAt_id' _).const_mul (r * v * A)).const_sub V).const_mul C0
  rw [hder.deriv]
  field_simp
  ring

/-- In an unfed melt at constant concentration, the oxygen taken by the crystal from time 0 to time T is the fraction fb of the following amount: the wall's supply P·T, plus the melt's initial content C0·V, minus its final content C0·(V − r·v·A·T). -/
theorem uptake_is_outflow_share_of_supplied_plus_released_oxygen (r v Qs V C0 t T kk A P fb : ℝ) (hr : 0 < r) (hv : 0 < v) (hQs : 0 < Qs) (hV : 0 < V)
    (hC0 : 0 < C0) (ht : 0 < t) (hT : 0 < T) (hkk : 0 < kk) (hA : 0 < A)
    (eP : P = deriv (fun t ↦ C0 * (V - r * v * A * t)) t + (kk * v * A + Qs) * C0)
    (efb : fb = kk * v * A / (kk * v * A + Qs)) :
    kk * v * A * C0 * T = fb * (P * T + C0 * V - C0 * (V - r * v * A * T)) := by
  subst efb eP
  have hder : HasDerivAt (fun t ↦ C0 * (V - r * v * A * t)) _ t :=
    (((hasDerivAt_id' _).const_mul (r * v * A)).const_sub V).const_mul C0
  rw [hder.deriv]
  field_simp
  ring

end ShareOfDissolvedOxygenThatEnters
